import Mathlib

/-!
# Fluorine in tungsten films grown from WF₆: surface balance and error coefficients

Tungsten grows from WF₆ at rate Gs in layers of thickness ls. Fluorine atoms arrive in WF₆ with flux Js; a fraction ss joins a uniform, dilute surface population of areal density nt, initially zero. Its rate constant for loss to the gas is ks, and a fraction ps of the fluorine on newly covered area is buried. The total removal constant is lam, the time ts.

Two steady-state films, grown at rates g1 and g2 with all else equal, hold c1 and c2 fluorine atoms per volume. They give us, the growth rate at which half the adsorbed fluorine is buried, and sj, the product ss·Js. For a third growth rate, a fraction ws of the way from g1 to g2, the predicted concentration is c3s.

In a separate decay without supply or growth, a fraction fs of the surface fluorine remains after time ts, giving the loss constant kk.
-/

open Real

namespace FluorineInTungstenFilmsGrownFrom

/-- The surface density nt, which approaches ss·Js/lam exponentially with rate constant lam, satisfies the fluorine balance. Its time derivative is the gain from WF₆ minus the losses to the gas and to burial. -/
theorem surface_fluorine_satisfies_balance (ss Js ks ps Gs ls ts lam nt : ℝ) (hss : 0 < ss) (hJs : 0 < Js) (hks : 0 < ks)
    (hps : 0 < ps) (hGs : 0 < Gs) (hls : 0 < ls) (hts : 0 < ts)
    (elam : lam = ks + ps * Gs / ls) (ent : nt = ss * Js / lam * (1 - exp ((-lam) * ts))) :
    deriv (fun ts ↦ ss * Js / (ks + ps * Gs / ls) * (1 - exp ((-(ks + ps * Gs / ls)) * ts))) ts = ss * Js - ks * nt - ps * Gs * nt / ls := by
  subst ent elam
  have hder : HasDerivAt (fun ts ↦ ss * Js / (ks + ps * Gs / ls) * (1 - exp ((-(ks + ps * Gs / ls)) * ts))) _ ts :=
    (((hasDerivAt_id' _).const_mul (-(ks + ps * Gs / ls))).exp.const_sub 1).const_mul (ss * Js / (ks + ps * Gs / ls))
  rw [hder.deriv]
  field_simp
  ring

/-- The derivative of us with respect to ln c1, at fixed c2, g1 and g2, is −(us + g1)(us + g2)/(g2 − g1). -/
theorem half_burial_rate_sensitivity_to_first_concentration (c1 c2 g1 g2 us : ℝ) (hc1 : 0 < c1) (hc2 : 0 < c2) (hg1 : 0 < g1) (hg2 : 0 < g2)
    (hne : c1 - c2 ≠ 0) (hne1 : g2 - g1 ≠ 0) (eus : us = (c2 * g2 - c1 * g1) / (c1 - c2)) :
    c1 * deriv (fun c1 ↦ (c2 * g2 - c1 * g1) / (c1 - c2)) c1 = (-(us + g1)) * (us + g2) / (g2 - g1) := by
  subst eus
  have hder : HasDerivAt (fun c1 ↦ (c2 * g2 - c1 * g1) / (c1 - c2)) _ c1 :=
    (((hasDerivAt_id' _).mul_const g1).const_sub (c2 * g2)).fun_div ((hasDerivAt_id' _).sub_const c2) hne
  rw [hder.deriv]
  field_simp
  ring

/-- The derivative of us with respect to ln c2, at fixed c1, g1 and g2, is (us + g1)(us + g2)/(g2 − g1). -/
theorem half_burial_rate_sensitivity_to_second_concentration (c1 c2 g1 g2 us : ℝ) (hc1 : 0 < c1) (hc2 : 0 < c2) (hg1 : 0 < g1) (hg2 : 0 < g2)
    (hne : c1 - c2 ≠ 0) (hne1 : g2 - g1 ≠ 0) (eus : us = (c2 * g2 - c1 * g1) / (c1 - c2)) :
    c2 * deriv (fun c2 ↦ (c2 * g2 - c1 * g1) / (c1 - c2)) c2 = (us + g1) * (us + g2) / (g2 - g1) := by
  subst eus
  have hder : HasDerivAt (fun c2 ↦ (c2 * g2 - c1 * g1) / (c1 - c2)) _ c2 :=
    (((hasDerivAt_id' _).mul_const g2).sub_const (c1 * g1)).fun_div ((hasDerivAt_id' _).const_sub c1) hne
  rw [hder.deriv]
  field_simp
  ring

/-- The derivative of ln sj with respect to ln c1, at fixed c2, g1 and g2, is −(us + g1)/(g2 − g1). The dependence of us on c1 is included. -/
theorem adsorbed_flux_log_sensitivity_to_first_concentration (c1 c2 g1 g2 us sj : ℝ) (hc1 : 0 < c1) (hc2 : 0 < c2) (hg1 : 0 < g1) (hg2 : 0 < g2)
    (hne : c1 - c2 ≠ 0) (hne1 : sj ≠ 0) (hne2 : g2 - g1 ≠ 0)
    (eus : us = (c2 * g2 - c1 * g1) / (c1 - c2)) (esj : sj = c1 * (us + g1)) :
    c1 * deriv (fun c1 ↦ c1 * ((c2 * g2 - c1 * g1) / (c1 - c2) + g1)) c1 / sj = (-(us + g1)) / (g2 - g1) := by
  subst esj eus
  have hder : HasDerivAt (fun c1 ↦ c1 * ((c2 * g2 - c1 * g1) / (c1 - c2) + g1)) _ c1 :=
    (hasDerivAt_id' _).fun_mul (((((hasDerivAt_id' _).mul_const g1).const_sub (c2 * g2)).fun_div ((hasDerivAt_id' _).sub_const c2) hne).add_const g1)
  rw [hder.deriv]
  grind

/-- The derivative of ln sj with respect to ln c2, at fixed c1, g1 and g2, is (us + g2)/(g2 − g1). -/
theorem adsorbed_flux_log_sensitivity_to_second_concentration (c1 c2 g1 g2 us sj : ℝ) (hc1 : 0 < c1) (hc2 : 0 < c2) (hg1 : 0 < g1) (hg2 : 0 < g2)
    (hne : c1 - c2 ≠ 0) (hne1 : sj ≠ 0) (hne2 : g2 - g1 ≠ 0)
    (eus : us = (c2 * g2 - c1 * g1) / (c1 - c2)) (esj : sj = c1 * (us + g1)) :
    c2 * deriv (fun c2 ↦ c1 * ((c2 * g2 - c1 * g1) / (c1 - c2) + g1)) c2 / sj = (us + g2) / (g2 - g1) := by
  subst esj eus
  have hder : HasDerivAt (fun c2 ↦ c1 * ((c2 * g2 - c1 * g1) / (c1 - c2) + g1)) _ c2 :=
    (((((hasDerivAt_id' _).mul_const g2).sub_const (c1 * g1)).fun_div ((hasDerivAt_id' _).const_sub c1) hne).add_const g1).const_mul c1
  rw [hder.deriv]
  grind

/-- The relative change of the loss constant kk per change in the remaining fraction fs, at fixed decay time, is −1/(fs ln(1/fs)). -/
theorem loss_constant_relative_sensitivity_to_remaining_fraction (ts fs kk : ℝ) (hts : 0 < ts) (hfs : 0 < fs) (hne : kk ≠ 0)
    (hne1 : fs * log (1 / fs) ≠ 0) (ekk : kk = log (1 / fs) / ts) :
    deriv (fun fs ↦ log (1 / fs) / ts) fs / kk = (-1) / (fs * log (1 / fs)) := by
  subst ekk
  have hder : HasDerivAt (fun fs ↦ log (1 / fs) / ts) _ fs :=
    (((hasDerivAt_const _ 1).fun_div (hasDerivAt_id' _) (by positivity)).log (by positivity)).div_const ts
  rw [hder.deriv]
  field_simp
  ring

/-- When 1/c3s is interpolated linearly between 1/c1 and 1/c2 with weight ws on the latter, the derivative of ln c3s with respect to ln c1, at fixed c2 and ws, is (1 − ws)c3s/c1. -/
theorem predicted_concentration_log_sensitivity_to_first_concentration (c1 c2 ws c3s : ℝ) (hc1 : 0 < c1) (hc2 : 0 < c2) (hws : 0 < ws)
    (hne : (1 - ws) / c1 + ws / c2 ≠ 0) (hne1 : c3s ≠ 0)
    (ec3s : c3s = 1 / ((1 - ws) / c1 + ws / c2)) :
    c1 * deriv (fun c1 ↦ 1 / ((1 - ws) / c1 + ws / c2)) c1 / c3s = (1 - ws) * c3s / c1 := by
  subst ec3s
  have hder : HasDerivAt (fun c1 ↦ 1 / ((1 - ws) / c1 + ws / c2)) _ c1 :=
    (hasDerivAt_const _ 1).fun_div (((hasDerivAt_const _ (1 - ws)).fun_div (hasDerivAt_id' _) (by positivity)).add_const (ws / c2)) hne
  rw [hder.deriv]
  field_simp
  ring

end FluorineInTungstenFilmsGrownFrom
